import Mathlib

/-!
# Williamson–Hall fit for a mosaic film with Gaussian tilts

A mosaic film with lattice-plane spacing d consists of blocks with random boundaries, lateral coherence length L (twice the mean block length) and Gaussian-distributed tilts of integral breadth α. The symbol ee is the ratio ε = d/(αL). The integral breadth βₙ of the symmetric ω scan of order n is taken as given by its expansion to second order in ε:

βₙ/α = 1 + 2·ee/(πn) + aa·ee²/n².

The coefficient aa is κ = (4 − π)/π² in this model; the theorems allow any positive aa and ee.

An unweighted least-squares line through the orders n = 1, 2, 3 in the Williamson–Hall plot (β sin θ/λ against sin θ/λ, with Bragg angle θ and wavelength λ), read as having intercept 1/(2L_fit) and slope α_fit, gives L/L_fit = (4β₁ + 2β₂ − 6β₃)/(3αε) and α_fit/α = (3β₃ − β₁)/(2α).
-/

open Real

namespace WilliamsonHallFitForAMosaic

/-- With the three breadths for Gaussian tilts truncated at second order in ε, the fit expression for L/L_fit equals 2/π + (23/18)κε. -/
theorem fitted_inverse_length_from_second_order_breadths (aa ee : ℝ) (haa : 0 < aa) (hee : 0 < ee) :
    (4 * (1 + 2 * ee / π + aa * ee ^ 2) + 2 * (1 + ee / π + aa * ee ^ 2 / 4) - 6 * (1 + 2 * ee / (3 * π) + aa * ee ^ 2 / 9)) / (3 * ee) = 2 / π + 23 * aa * ee / 18 := by
  field_simp
  ring

/-- With the three breadths for Gaussian tilts truncated at second order in ε, the fit expression for α_fit/α equals 1 − κε²/3, with no term linear in ε. -/
theorem fitted_tilt_from_second_order_breadths (aa ee : ℝ) (haa : 0 < aa) (hee : 0 < ee) :
    (3 * (1 + 2 * ee / (3 * π) + aa * ee ^ 2 / 9) - (1 + 2 * ee / π + aa * ee ^ 2)) / 2 = 1 - aa * ee ^ 2 / 3 := by
  ring

end WilliamsonHallFitForAMosaic
